import Mathlib

/-!
# Elastic and chemical energy of a coherent two-phase multilayer

A free-standing, flat stack of coherent (001) plates consists of two cubic phases, α and β, with equal stiffnesses p = C₁₁ and q = C₁₂. Strains are small and interface energy is omitted. A plate has in-plane strain e; in the stack, e belongs to α and e − m to β, where m = (a_β − a_α)/a_α is the misfit of the stress-free lattice parameters. The volume fraction of β is z, y = p + q − 2q²/p, and a = ym².

Energies are per reference volume, with the common tangent subtracted. Both chemical free energies are parabolas in composition with second derivative k. Without elastic energy, α has composition g and β has g + d. The overall composition is x; u and v are the composition shifts of α and β from g and g + d. The total energy takes both shifts equal to x − g − zd.
-/

open Real

namespace ElasticAndChemicalEnergyOfA

/-- For a plate with in-plane strain e and normal strain −2qe/p, the elastic energy density equals (p + q − 2q²/p)e². -/
theorem plate_elastic_energy_at_given_normal_strain (p q e : ℝ) (hp : 0 < p) (hq : 0 < q) (he : 0 < e) :
    p * (2 * e ^ 2 + ((-2) * q * e / p) ^ 2) / 2 + q * (e ^ 2 + 2 * e * ((-2) * q * e / p)) = (p + q - 2 * q ^ 2 / p) * e ^ 2 := by
  field_simp
  ring

/-- The derivative of the stack's average elastic energy density with respect to the in-plane strain e of α is zero at e = zm. -/
theorem stack_elastic_energy_stationary_at_z_mul_misfit (m y z : ℝ) (hm : 0 < m) (hy : 0 < y) (hz : 0 < z) :
    deriv (fun e ↦ (1 - z) * y * e ^ 2 + z * y * (e - m) ^ 2) (z * m) = 0 := by
  have hder : HasDerivAt (fun e ↦ (1 - z) * y * e ^ 2 + z * y * (e - m) ^ 2) _ (z * m) :=
    (((hasDerivAt_id' _).fun_pow 2).const_mul ((1 - z) * y)).fun_add ((((hasDerivAt_id' _).sub_const m).fun_pow 2).const_mul (z * y))
  rw [hder.deriv]
  ring

/-- When the in-plane strain of α is zm, the average elastic energy density of the stack is ym²z(1 − z). -/
theorem stack_elastic_energy_at_z_mul_misfit (m y z : ℝ) (hm : 0 < m) (hy : 0 < y) (hz : 0 < z) :
    (1 - z) * y * (z * m) ^ 2 + z * y * (z * m - m) ^ 2 = y * m ^ 2 * z * (1 - z) := by
  ring

/-- The phase-weighted mean of the squared composition shifts equals the square of their weighted mean plus z(1 − z)(u − v)². -/
theorem mean_square_composition_shift_decomposition (z u v : ℝ) (hz : 0 < z) (hu : 0 < u) (hv : 0 < v) :
    (1 - z) * u ^ 2 + z * v ^ 2 = ((1 - z) * u + z * v) ^ 2 + z * (1 - z) * (u - v) ^ 2 := by
  ring

/-- The derivative of the total energy with respect to the β fraction z, at fixed overall composition x, is −kd(x − g − zd) + a(1 − 2z). -/
theorem deriv_total_energy_wrt_beta_fraction (z k d a x g : ℝ) (hz : 0 < z) (hk : 0 < k) (hd : 0 < d) (ha : 0 < a) (hx : 0 < x)
    (hg : 0 < g) :
    deriv (fun z ↦ k * (x - g - z * d) ^ 2 / 2 + a * z * (1 - z)) z = (-k) * d * (x - g - z * d) + a * (1 - 2 * z) := by
  have hder : HasDerivAt (fun z ↦ k * (x - g - z * d) ^ 2 / 2 + a * z * (1 - z)) _ z :=
    ((((((hasDerivAt_id' _).mul_const d).const_sub (x - g)).fun_pow 2).const_mul k).div_const 2).fun_add (((hasDerivAt_id' _).const_mul a).fun_mul ((hasDerivAt_id' _).const_sub 1))
  rw [hder.deriv]
  ring

/-- For a = kd²/2 and overall composition x = g + d/2, the total energy equals kd²/8 whatever the β fraction z. -/
theorem total_energy_at_midpoint_for_critical_elastic_coefficient (z k d : ℝ) (hz : 0 < z) (hk : 0 < k) (hd : 0 < d) :
    k * (d / 2 - z * d) ^ 2 / 2 + k * d ^ 2 / 2 * z * (1 - z) = k * d ^ 2 / 8 := by
  ring

/-- The energy of single-phase β minus that of single-phase α, both at overall composition x, is kd(g + d/2 − x). -/
theorem single_phase_energy_difference (k d x g : ℝ) (hk : 0 < k) (hd : 0 < d) (hx : 0 < x) (hg : 0 < g) :
    k * (x - g - d) ^ 2 / 2 - k * (x - g) ^ 2 / 2 = k * d * (g + d / 2 - x) := by
  ring

end ElasticAndChemicalEnergyOfA
